import Mathlib

/-!
# Algebra of the large-q Mathieu series for a threefold hindered rotor

A hindered rotor has Hamiltonian −Fs·d²/dφ² + (Vs/2)(1 − cos 3φ), with rotational constant Fs and barrier height Vs. Substituting 3φ = 2x + π gives Mathieu's equation y″ + (a − 2q cos 2x)y = 0, with q = Vs/(9Fs) and energy (9Fs/4)(a + 2q). Write lam = √q. Near a well bottom, in a scaled coordinate ξ, the problem is a harmonic oscillator with eigenvalues 2·w·lam, where w = 2n + 1 and n is the quantum number, perturbed by −ξ⁴/3 + ξ⁶/(45·lam). The oscillator matrix elements are taken as given, including ⟨n|ξ⁶|n⟩ = 5(w³ + 5w)/16; second-order denominators are 4·lam·(n − m) for intermediate state m. Asymptotically, for large q at fixed n, a + 2q ≈ term0 − term1 − term2, where these are the magnitudes of the terms of order lam, 1 and 1/lam. The theorems check algebraic steps of this expansion.
-/

open Real

namespace AlgebraOfTheLargeQMathieu

/-- With 3φ = 2x + π and x, Vs, Fs positive, the torsional potential divided by 9Fs/4 equals 2q(1 + cos 2x), where q = Vs/(9Fs). -/
theorem scaled_threefold_potential_in_mathieu_form (x Vs Fs : ℝ) (hx : 0 < x) (hVs : 0 < Vs) (hFs : 0 < Fs) :
    Vs / 2 * (1 - cos (2 * x + π)) * 4 / (9 * Fs) = 2 * Vs / (9 * Fs) * (1 + cos (2 * x)) := by
  simp
  ring

/-- The four terms |⟨m|ξ⁴|n⟩|²/(n − m) for m = n + 2, n − 2, n + 4, n − 4, written as polynomials in n, add up to −(17w³ + 67w)/32 with w = 2n + 1. -/
theorem quartic_second_order_sum_closed_form (n : ℝ) :
    (-(2 * n + 3) ^ 2) * (n + 1) * (n + 2) / 8 + (2 * n - 1) ^ 2 * n * (n - 1) / 8 - (n + 1) * (n + 2) * (n + 3) * (n + 4) / 64 + n * (n - 1) * (n - 2) * (n - 3) / 64 = (-(17 * (2 * n + 1) ^ 3 + 67 * (2 * n + 1))) / 32 := by
  ring

/-- The first-order contribution of ξ⁶/(45·lam) and the second-order contribution of −ξ⁴/3, written out with their numerical factors, add up to −(w³ + 3w)/(128·lam). -/
theorem sextic_and_quartic_corrections_at_order_inverse_lam (lam w : ℝ) (hlam : 0 < lam) (hw : 0 < w) :
    5 * (w ^ 3 + 5 * w) / (16 * 45 * lam) - (17 * w ^ 3 + 67 * w) / (32 * 9 * 4 * lam) = (-(w ^ 3 + 3 * w)) / (128 * lam) := by
  ring

/-- The magnitude (w² + 1)/8 of the first anharmonic correction, divided by the harmonic term 2·w·lam, equals (w² + 1)/(16·lam·w). -/
theorem ratio_of_first_correction_to_harmonic_term (lam w term0 term1 : ℝ) (hlam : 0 < lam) (hw : 0 < w) (eterm0 : term0 = 2 * w * lam)
    (eterm1 : term1 = (w ^ 2 + 1) / 8) :
    term1 / term0 = (w ^ 2 + 1) / (16 * lam * w) := by
  subst eterm1 eterm0
  ring

/-- The magnitude (w³ + 3w)/(128·lam) of the second anharmonic correction, divided by the magnitude (w² + 1)/8 of the first, equals w(w² + 3)/(16·lam·(w² + 1)). -/
theorem ratio_of_second_correction_to_first_correction (lam w term1 term2 : ℝ) (hlam : 0 < lam) (hw : 0 < w) (eterm1 : term1 = (w ^ 2 + 1) / 8)
    (eterm2 : term2 = (w ^ 3 + 3 * w) / (128 * lam)) :
    term2 / term1 = w * (w ^ 2 + 3) / (16 * lam * (w ^ 2 + 1)) := by
  subst eterm2 eterm1
  field_simp
  ring

end AlgebraOfTheLargeQMathieu
